import Mathlib

/-!
# Response of the ionized donor solubility to the source strength

A semiconductor crystal is in equilibrium with a source of donor atoms at fixed temperature. The donors dissolve as single ions, and the electrons they release raise the Fermi level, which limits further dissolution. The donors are dilute and the only charged defects, the carriers are nondegenerate, and the crystal is locally neutral.

C is the concentration of ionized donors, nᵢ the intrinsic carrier concentration, and C₀ the value C would have with the Fermi level held at its intrinsic position. C₀ is proportional to the activity of the source. In the theorems, x = C₀/nᵢ is the dimensionless source strength, and x / √(1 + x) is the solubility C/nᵢ. This solubility formula is taken as given.
-/

open Real

namespace ResponseOfTheIonizedDonorSolubility

/-- For a source strength x > 0, the relative response d ln C / d ln x of the ionized donor solubility equals 1/2 + 1/(2(1 + x)). -/
theorem relative_response_of_ionized_solubility (x : ℝ) (hx : 0 < x) :
    x * deriv (fun x ↦ log (x / √(1 + x))) x = 1 / 2 + 1 / (2 * (1 + x)) := by
  have hder : HasDerivAt (fun x ↦ log (x / √(1 + x))) _ x :=
    ((hasDerivAt_id' _).fun_div (((hasDerivAt_id' _).const_add 1).sqrt (by positivity)) (by positivity)).log (by positivity)
  rw [hder.deriv]
  field_simp
  rw [Real.sq_sqrt (by positivity)]
  ring

/-- For x > 0, the derivative of the ionized donor solubility C/nᵢ with respect to the source strength x, which is dC/dC₀, equals (2 + x) / (2(1 + x)^(3/2)). -/
theorem deriv_ionized_solubility_wrt_source_strength (x : ℝ) (hx : 0 < x) :
    deriv (fun x ↦ x / √(1 + x)) x = (2 + x) / (2 * (√(1 + x)) ^ 3) := by
  have hder : HasDerivAt (fun x ↦ x / √(1 + x)) _ x :=
    (hasDerivAt_id' _).fun_div (((hasDerivAt_id' _).const_add 1).sqrt (by positivity)) (by positivity)
  rw [hder.deriv]
  field_simp
  rw [Real.sq_sqrt (by positivity)]
  ring

end ResponseOfTheIonizedDonorSolubility
